import Mathlib

/-!
# Filling of an oxidant-free oxide when oxidation restarts

An oxide layer of thickness L on silicon, free of dissolved oxidant, is suddenly exposed to an oxidising gas. The oxidant diffuses through the oxide in one dimension with constant coefficient D and is neither trapped nor consumed there. Its concentration at the gas side is held at C*, and at the silicon interface it reacts in first order with rate constant k. L is treated as fixed in the diffusion problem. N₁ is the number of oxidant molecules consumed per volume of oxide formed.

In the theorems, u = kL/D, and y is the distance from the gas side divided by L, so the interface is at y = 1. The lengths a, b and d belong to the linear-parabolic growth law: a = 2D/k, b is the thickness L at the restart, and d is the thickness grown since then.
-/

open Real

namespace FillingOfAnOxidantFreeOxide

/-- The steady oxidant concentration in units of C* is 1 − uy/(1 + u). Minus its derivative with respect to y equals u times its value at the interface y = 1. -/
theorem neg_slope_of_steady_profile_eq_u_mul_interface_value (u y : ℝ) (hu : 0 < u) (hy : 0 < y) :
    -deriv (fun y ↦ 1 - u * y / (1 + u)) y = u * (1 - u * 1 / (1 + u)) := by
  have hder : HasDerivAt (fun y ↦ 1 - u * y / (1 + u)) _ y :=
    (((hasDerivAt_id' _).const_mul u).div_const (1 + u)).const_sub 1
  rw [hder.deriv]
  field_simp
  ring

/-- The oxide thickness finally lost to the filling delay, in units of L C*/N₁, is u(3 + u)/(6(1 + u)²). Subtracting it from 3/16 leaves (u − 3)²/(48(1 + u)²). -/
theorem lost_thickness_gap_to_three_sixteenths (u : ℝ) (hu : 0 < u) :
    3 / 16 - u * (3 + u) / (6 * (1 + u) ^ 2) = (u - 3) ^ 2 / (48 * (1 + u) ^ 2) := by
  field_simp
  ring

/-- The expression x² + ax of the linear-parabolic law, taken at the thickness x = b + d, equals its value at x = b plus (a + 2b)d + d². -/
theorem linear_parabolic_expression_after_added_growth (a b d : ℝ) (ha : 0 < a) (hb : 0 < b) (hd : 0 < d) :
    (b + d) ^ 2 + a * (b + d) = b ^ 2 + a * b + (a + 2 * b) * d + d ^ 2 := by
  ring

end FillingOfAnOxidantFreeOxide
